import Mathlib

/-!
# Strain relaxation by gliding threading arms in a silicon film

A strained (001) silicon film lies on a rigid substrate. Threading dislocation arms glide in it, half along each of the two in-plane ⟨110⟩ directions x and y, and leave misfit lines that relieve strain. Their number per area, r, is constant. The length b is the in-plane component of the Burgers vector perpendicular to the misfit line. The excess strain is the elastic strain minus the strain at which the driving force on the arms vanishes. It starts at u, equal along x and y, and t is the time. An arm's speed is k times the excess strain.

For the elasticity of the film, ex and ey are the elastic normal strains along x and y, without shear between these axes. The cubic elastic constants C₁₁, C₁₂ and C₄₄ are c1, c2 and c4. The film surface is free of normal stress.
-/

open Real

namespace StrainRelaxationByGlidingThreadingArms

/-- If the excess strain is u·exp(−b·r·k·t/2), its time derivative is −b times the arm speed, divided by the area 2/r that holds two arms. The arm speed here is k times the excess strain at that time. -/
theorem deriv_excess_strain_eq_neg_burgers_mul_speed_div_cell_area (b r k u t : ℝ) (hb : 0 < b) (hr : 0 < r) (hk : 0 < k) (hu : 0 < u) (ht : 0 < t) :
    deriv (fun t ↦ u * exp ((-b) * r * k * t / 2)) t = (-b) * k * u * exp ((-b) * r * k * t / 2) / (2 / r) := by
  have hder : HasDerivAt (fun t ↦ u * exp ((-b) * r * k * t / 2)) _ t :=
    (((hasDerivAt_id' _).const_mul ((-b) * r * k)).div_const 2).exp.const_mul u
  rw [hder.deriv]
  field_simp

/-- With the strain along the film normal equal to −c2·(ex + ey)/c1, the derivative of the elastic energy density with respect to ey at fixed ex is P·ey + Q·ex. Here P = (c1 + c2)/2 + c4 − c2²/c1 and Q = (c1 + c2)/2 − c4 − c2²/c1. -/
theorem deriv_elastic_energy_density_eq_biaxial_hooke_law (ex ey c1 c2 c4 : ℝ) (hc1 : 0 < c1) (hc2 : 0 < c2) (hc4 : 0 < c4) :
    deriv (fun ey ↦ c1 * (2 * ((ex + ey) / 2) ^ 2 + ((-c2) * (ex + ey) / c1) ^ 2) / 2 + c2 * (((ex + ey) / 2) ^ 2 + (ex + ey) * ((-c2) * (ex + ey) / c1)) + 2 * c4 * ((ex - ey) / 2) ^ 2) ey = ((c1 + c2) / 2 + c4 - c2 ^ 2 / c1) * ey + ((c1 + c2) / 2 - c4 - c2 ^ 2 / c1) * ex := by
  have hder : HasDerivAt (fun ey ↦ c1 * (2 * ((ex + ey) / 2) ^ 2 + ((-c2) * (ex + ey) / c1) ^ 2) / 2 + c2 * (((ex + ey) / 2) ^ 2 + (ex + ey) * ((-c2) * (ex + ey) / c1)) + 2 * c4 * ((ex - ey) / 2) ^ 2) _ ey :=
    (((((((((hasDerivAt_id' _).const_add ex).div_const 2).fun_pow 2).const_mul 2).fun_add (((((hasDerivAt_id' _).const_add ex).const_mul (-c2)).div_const c1).fun_pow 2)).const_mul c1).div_const 2).fun_add ((((((hasDerivAt_id' _).const_add ex).div_const 2).fun_pow 2).fun_add (((hasDerivAt_id' _).const_add ex).fun_mul ((((hasDerivAt_id' _).const_add ex).const_mul (-c2)).div_const c1))).const_mul c2)).fun_add (((((hasDerivAt_id' _).const_sub ex).div_const 2).fun_pow 2).const_mul (2 * c4))
  rw [hder.deriv]
  grind

end StrainRelaxationByGlidingThreadingArms
